import Mathlib

/-!
# Diffusion-limited growth of boride particles in silicon

Equal spherical boride particles grow in a boron-rich silicon layer by taking up dissolved boron. Around each particle of radius a, the boron concentration in excess of its constant equilibrium value is assumed to have the steady form w · (1 − a/rho). Here rho is the distance from the particle's centre, w is the mean dissolved excess concentration, approached far away, and d is the boron diffusivity.

The number of particles per volume is constant and the total boron is conserved, so the dissolved excess falls as the particles grow, and growth ends when it is used up. The symbol u is the particle radius divided by its final value. In this dilute model, the time for growth between two radii is proportional to the integral of u/(1 − u³) over u.
-/

open Real

namespace DiffusionLimitedGrowthOfBorideParticles

/-- For the excess concentration w · (1 − a/rho), the particle's surface area times the diffusivity times the concentration gradient at the surface equals 4π · d · a · w. -/
theorem boron_inflow_at_particle_surface (a d w : ℝ) (ha : 0 < a) (hd : 0 < d) (hw : 0 < w) :
    4 * π * a ^ 2 * d * deriv (fun rho ↦ w * (1 - a / rho)) a = 4 * π * d * a * w := by
  have hder : HasDerivAt (fun rho ↦ w * (1 - a / rho)) _ a :=
    (((hasDerivAt_const _ a).fun_div (hasDerivAt_id' _) (by positivity)).const_sub 1).const_mul w
  rw [hder.deriv]
  field_simp
  ring

/-- The integrand u/(1 − u³) of the growth time splits into partial fractions with denominators 1 − u and 1 + u + u², for positive u other than 1. -/
theorem growth_integrand_partial_fractions (u : ℝ) (hu : 0 < u) (hne : 1 - u ^ 3 ≠ 0) (hne1 : 1 - u ≠ 0) :
    u / (1 - u ^ 3) = (1 / (1 - u) + (u - 1) / (1 + u + u ^ 2)) / 3 := by
  field_simp
  ring

end DiffusionLimitedGrowthOfBorideParticles
